import Mathlib

/-!
# Two-centre overlap density: spheroidal coordinates and the product of Löwdin orbitals

A Ti–O pair is modelled by real, normalised Slater-type 3d and 2p π orbitals of common exponent ζ, on atom A (Ti, at the origin) and atom B (O, at z = R). Their values at a point are fm and fn, and s is their overlap integral. Mulliken's approximation replaces fm·fn by s(fm²+fn²)/2.

With r_A and r_B the distances from the nuclei, xi = (r_A+r_B)/R and eta = (r_A−r_B)/R are prolate spheroidal coordinates. With lengths in units of R/2, the axial coordinate is 1+xi·eta and the squared distance from the bond axis is (xi²−1)(1−eta²).

The centroid of fm·fn lies at z = (R/2)(1+I₂/I₀), where I_k is the integral of (xi·eta)^k (xi²−1)(1−eta²)(xi²−eta²) exp(−ζR·xi) over xi ≥ 1 and −1 ≤ eta ≤ 1. The variable tt is xi−1.
-/

open Real

namespace TwoCentreOverlapDensitySpheroidalCoordinates

/-- At xi = 1 + tt, the polynomial xi²(xi² − 1)(7xi² − 3), which up to a constant factor multiplies the exponential in I₂ after integration over eta, expands to 8tt + 48tt² + 100tt³ + 95tt⁴ + 42tt⁵ + 7tt⁶. -/
theorem centroid_integrand_polynomial_in_shifted_coordinate (tt : ℝ) (htt : 0 < tt) :
    (1 + tt) ^ 2 * ((1 + tt) ^ 2 - 1) * (7 * (1 + tt) ^ 2 - 3) = 8 * tt + 48 * tt ^ 2 + 100 * tt ^ 3 + 95 * tt ^ 4 + 42 * tt ^ 5 + 7 * tt ^ 6 := by
  ring

/-- For overlap 0 < s < 1, the product of the Löwdin orbitals c₊·fm + c₋·fn and c₋·fm + c₊·fn, with c± = (1/√(1 + s) ± 1/√(1 − s))/2, equals the remainder of Mulliken's approximation, fm·fn − s(fm² + fn²)/2, divided by 1 − s². -/
theorem lowdin_product_eq_mulliken_remainder_div_one_sub_overlap_sq (fm fn s : ℝ) (hs : 0 < s) (hne : √(1 - s) ≠ 0) (hne1 : 1 - s ^ 2 ≠ 0) :
    ((1 / √(1 + s) + 1 / √(1 - s)) * fm / 2 + (1 / √(1 + s) - 1 / √(1 - s)) * fn / 2) * ((1 / √(1 + s) - 1 / √(1 - s)) * fm / 2 + (1 / √(1 + s) + 1 / √(1 - s)) * fn / 2) = (fm * fn - s * (fm ^ 2 + fn ^ 2) / 2) / (1 - s ^ 2) := by
  grind

end TwoCentreOverlapDensitySpheroidalCoordinates
